import Mathlib

/-!
# Depletion attraction between hard spheres: first correction for repelling polymer coils

Two hard spheres of radius a sit in a solution of nonadsorbing polymer coils whose centres cannot come closer than Rc to a surface. The coils have bulk number density nf, nominal volume fraction ff = 4π·Rc³·nf/3 and activity z. For ideal coils, the contact energy is −kT·nf times the overlap volume of the two excluded zones. Repelling coils have a hard core of diameter d = 2·lam·Rc and second virial coefficient B = 2πd³/3; to second order, their osmotic pressure over kT is z − Bz². For a ≫ Rc, the Derjaguin approximation gives the first correction to the contact energy as −kT·(3a/(2Rc))·cf·ff², with cf = 4·lam³ − 3·lam⁴ − 4·lam⁵/5. The three terms come from the raised pressure, the boundaries lost where the gap is closed to coils, and the region where the slit open to coil centres is narrower than d.
-/

open Real

namespace DepletionAttractionBetweenHardSpheresFirst

/-- The coil density times the overlap volume π(2Rc − h)²(6a + 4Rc + h)/12 of the excluded zones, taken at surface gap h = 0, equals ff·(1 + 3a/(2Rc)). This is the depth of the contact well for ideal coils, in units of kT. -/
theorem density_times_contact_overlap_volume (a Rc ff nf : ℝ) (ha : 0 < a) (hRc : 0 < Rc) (hff : 0 < ff)
    (enf : nf = 3 * ff / (4 * π * Rc ^ 3)) :
    nf * (π * (2 * Rc - 0) ^ 2 * (6 * a + 4 * Rc + 0) / 12) = ff * (1 + 3 * a / (2 * Rc)) := by
  subst enf
  field_simp
  ring

/-- For the osmotic pressure over kT given by z − Bz², the bulk density, which is z times its derivative with respect to z, equals z − 2Bz². -/
theorem density_from_second_order_pressure (B z : ℝ) (hB : 0 < B) (hz : 0 < z) :
    z * deriv (fun z ↦ z - B * z ^ 2) z = z - 2 * B * z ^ 2 := by
  have hder : HasDerivAt (fun z ↦ z - B * z ^ 2) _ z :=
    (hasDerivAt_id' _).fun_sub (((hasDerivAt_id' _).fun_pow 2).const_mul B)
  rw [hder.deriv]
  ring

/-- The expression π(d − w)³(3d + w)/12, the integral per unit area over pairs of points closer than d in two half-spaces a distance w apart, equals πd⁴/4 at w = 0. -/
theorem boundary_pair_integral_at_zero_width (d : ℝ) (hd : 0 < d) :
    π * (d - 0) ^ 3 * (3 * d + 0) / 12 = π * d ^ 4 / 4 := by
  ring

/-- The pressure part of the correction to the contact energy in units of kT, −2π·a·Rc²·B·nf² with B = 2π(2·lam·Rc)³/3, equals −(3a·ff²/(2Rc))·4·lam³. -/
theorem pressure_part_of_contact_correction (a Rc ff lam nf : ℝ) (ha : 0 < a) (hRc : 0 < Rc) (hff : 0 < ff) (hlam : 0 < lam)
    (enf : nf = 3 * ff / (4 * π * Rc ^ 3)) :
    (-2) * π * a * Rc ^ 2 * (2 * π * (2 * lam * Rc) ^ 3 / 3) * nf ^ 2 = (-3) * a * ff ^ 2 / (2 * Rc) * 4 * lam ^ 3 := by
  subst enf
  field_simp
  ring

/-- The part of the correction due to the boundaries lost where the gap is closed, π²·a·nf²·Rc·d⁴/2 in units of kT with d = 2·lam·Rc, equals (3a·ff²/(2Rc))·3·lam⁴. -/
theorem closed_gap_boundary_part_of_contact_correction (a Rc ff lam nf : ℝ) (ha : 0 < a) (hRc : 0 < Rc) (hff : 0 < ff) (hlam : 0 < lam)
    (enf : nf = 3 * ff / (4 * π * Rc ^ 3)) :
    π ^ 2 * a * nf ^ 2 * Rc * (2 * lam * Rc) ^ 4 / 2 = 3 * a * ff ^ 2 / (2 * Rc) * 3 * lam ^ 4 := by
  subst enf
  field_simp
  ring

/-- The correction to the depth of the contact well, 3a·cf·ff²/(2Rc), divided by the ideal depth at leading order in a/Rc, 3a·ff/(2Rc), equals cf·ff. -/
theorem relative_correction_to_contact_energy (a Rc ff lam cf : ℝ) (ha : 0 < a) (hRc : 0 < Rc) (hff : 0 < ff) (hlam : 0 < lam)
    (ecf : cf = 4 * lam ^ 3 - 3 * lam ^ 4 - 4 * lam ^ 5 / 5) :
    3 * a * cf * ff ^ 2 / (2 * Rc) / (3 * a * ff / (2 * Rc)) = cf * ff := by
  subst ecf
  field_simp

end DepletionAttractionBetweenHardSpheresFirst
